import Mathlib

/-!
# Deposition-etch cycles for SiGe with HCl: incubation time and mean growth rate

SiGe is deposited on a masked wafer with crystalline windows. Each cycle has a deposition of duration t, an HCl etch, and an idle overhead w. In the windows the crystal grows at the constant rate Gs and is etched at the constant rate Es. On the mask, growth starts after an incubation time z in each cycle; q is the ratio of the mask's constant growth and etch rates. The etch stops when the mask is just clear, so for t > z it lasts q(t − z). The cycle lasts Ts = t + q(t − z) + w, and the mean growth rate is (Gs·t − Es·q(t − z))/Ts.

The clearing times u1, u2, u3 are read at deposition times tm − d, tm, tm + d. Their least-squares line has slope gs = (u3 − u1)/(2d) and mean ms = (u1 + u2 + u3)/3, giving the incubation time tm − ms/gs.
-/

open Real

namespace DepositionEtchCyclesForSigeWith

/-- The squared partial derivatives of the inferred incubation time tm − ms/gs with respect to the three clearing times u1, u2, u3 add up to 1/(3 gs²) + ms²/(2 d² gs⁴). -/
theorem incubation_time_sum_of_squared_sensitivities (u1 u2 u3 d tm gs ms : ℝ) (hu1 : 0 < u1) (hu2 : 0 < u2) (hu3 : 0 < u3) (hd : 0 < d)
    (htm : 0 < tm) (hne : (u3 - u1) / (2 * d) ≠ 0) (hne1 : 3 * gs ^ 2 ≠ 0)
    (hne2 : 2 * d ^ 2 * gs ^ 4 ≠ 0) (egs : gs = (u3 - u1) / (2 * d))
    (ems : ms = (u1 + u2 + u3) / 3) :
    (deriv (fun u1 ↦ tm - (u1 + u2 + u3) / 3 / ((u3 - u1) / (2 * d))) u1) ^ 2 + (deriv (fun u2 ↦ tm - (u1 + u2 + u3) / 3 / ((u3 - u1) / (2 * d))) u2) ^ 2 + (deriv (fun u3 ↦ tm - (u1 + u2 + u3) / 3 / ((u3 - u1) / (2 * d))) u3) ^ 2 = 1 / (3 * gs ^ 2) + ms ^ 2 / (2 * d ^ 2 * gs ^ 4) := by
  subst ems egs
  have hder1 : HasDerivAt (fun u1 ↦ tm - (u1 + u2 + u3) / 3 / ((u3 - u1) / (2 * d))) _ u1 :=
    (((((hasDerivAt_id' _).add_const u2).add_const u3).div_const 3).fun_div (((hasDerivAt_id' _).const_sub u3).div_const (2 * d)) hne).const_sub tm
  have hder2 : HasDerivAt (fun u2 ↦ tm - (u1 + u2 + u3) / 3 / ((u3 - u1) / (2 * d))) _ u2 :=
    (((((hasDerivAt_id' _).const_add u1).add_const u3).div_const 3).div_const ((u3 - u1) / (2 * d))).const_sub tm
  have hder3 : HasDerivAt (fun u3 ↦ tm - (u1 + u2 + u3) / 3 / ((u3 - u1) / (2 * d))) _ u3 :=
    ((((hasDerivAt_id' _).const_add (u1 + u2)).div_const 3).fun_div (((hasDerivAt_id' _).sub_const u1).div_const (2 * d)) hne).const_sub tm
  rw [hder1.deriv, hder2.deriv, hder3.deriv]
  field_simp
  ring

/-- The derivative of the mean growth rate with respect to the deposition time t is [w(Gs − q·Es) − q·z(Gs + Es)]/Ts², whose numerator does not contain t. -/
theorem mean_growth_rate_deriv_deposition_time (t Gs Es q z w Ts : ℝ) (ht : 0 < t) (hGs : 0 < Gs) (hEs : 0 < Es) (hq : 0 < q)
    (hz : 0 < z) (hw : 0 < w) (hne : t + q * (t - z) + w ≠ 0) (hne1 : Ts ^ 2 ≠ 0)
    (eTs : Ts = t + q * (t - z) + w) :
    deriv (fun t ↦ (Gs * t - Es * q * (t - z)) / (t + q * (t - z) + w)) t = (w * (Gs - q * Es) - q * z * (Gs + Es)) / Ts ^ 2 := by
  subst eTs
  have hder : HasDerivAt (fun t ↦ (Gs * t - Es * q * (t - z)) / (t + q * (t - z) + w)) _ t :=
    (((hasDerivAt_id' _).const_mul Gs).fun_sub (((hasDerivAt_id' _).sub_const z).const_mul (Es * q))).fun_div (((hasDerivAt_id' _).fun_add (((hasDerivAt_id' _).sub_const z).const_mul q)).add_const w) hne
  rw [hder.deriv]
  ring

/-- At the overhead q·z(Gs + Es)/(Gs − q·Es), the mean growth rate equals (Gs − q·Es)/(1 + q), independent of the deposition time t, provided Gs − q·Es and the cycle duration are nonzero. -/
theorem mean_growth_rate_at_critical_overhead (t Gs Es q z : ℝ) (ht : 0 < t) (hGs : 0 < Gs) (hEs : 0 < Es) (hq : 0 < q) (hz : 0 < z)
    (hne : t + q * (t - z) + q * z * (Gs + Es) / (Gs - q * Es) ≠ 0) (hne1 : Gs - q * Es ≠ 0) :
    (Gs * t - Es * q * (t - z)) / (t + q * (t - z) + q * z * (Gs + Es) / (Gs - q * Es)) = (Gs - q * Es) / (1 + q) := by
  grind

end DepositionEtchCyclesForSigeWith
